import Mathlib

/-!
# Sheath Voltage Scaling and the Third-Harmonic Ratio in a Symmetric Discharge

A symmetric gas discharge is driven by a sinusoidal current of angular frequency ω. A sheath with positive charge q has the voltage a·q² + b·q³, plasma minus electrode. The ion density is constant in time, and electrons are absent between the electrode and the sheath edge. If the ion density is multiplied by k at every position, the charge and the voltage belonging to a given edge position are both multiplied by k.

The two sheaths carry the charges Q₀(1 ± sin ωt), and there is no voltage across the bulk plasma. The symbol g stands for −b·Q₀/a, which is positive when b is negative. For 0 < g < 1/6, the ratio of the third-harmonic amplitude to the fundamental amplitude of the discharge voltage is g/(8 − 15g).
-/

open Real

namespace SheathVoltageScalingAndTheThird

/-- Multiplying both the charge and the voltage of a sheath by k changes the coefficients of its charge–voltage law from a to a/k and from b to b/k², here for positive b. -/
theorem sheath_voltage_law_under_density_scaling (a b q k : ℝ) (ha : 0 < a) (hb : 0 < b) (hq : 0 < q) (hk : 0 < k) :
    k * (a * (q / k) ^ 2 + b * (q / k) ^ 3) = a / k * q ^ 2 + b / k ^ 2 * q ^ 3 := by
  field_simp

/-- The derivative of the harmonic ratio g/(8 − 15g) with respect to g is 8/(8 − 15g)², for positive g with 8 − 15g nonzero. -/
theorem deriv_third_harmonic_ratio (g : ℝ) (hg : 0 < g) (hne : 8 - 15 * g ≠ 0) (hne1 : (8 - 15 * g) ^ 2 ≠ 0) :
    deriv (fun g ↦ g / (8 - 15 * g)) g = 8 / (8 - 15 * g) ^ 2 := by
  have hder : HasDerivAt (fun g ↦ g / (8 - 15 * g)) _ g :=
    (hasDerivAt_id' _).fun_div (((hasDerivAt_id' _).const_mul 15).const_sub 8) hne
  rw [hder.deriv]
  ring

end SheathVoltageScalingAndTheThird
